import Mathlib

/-!
# Longitudinal and thickness-shear piezoelectric coefficients of rotated Y cuts in class 3m

A linear piezoelectric crystal of class 3m has its threefold axis along Z and a mirror normal to X. Its four independent piezoelectric matrix elements d₁₅, d₂₂, d₃₁, d₃₃ (engineering shear convention) are written k15, k22, k31, k33, and Bk = k15 + k31. A rotated Y cut is a plate whose normal is turned from +Y toward +Z through the angle x, with co = cos x and si = sin x.

The following coefficients, obtained by rotating the piezoelectric tensor to the plate axes, are taken as given. At zero stress, per unit electric field along the normal, the extension along the normal is the longitudinal coefficient
d′₂₂ = k22·co³ + (k15 + k31)·co²·si + k33·si³,
and the engineering shear strain is the thickness-shear coefficient d′₂₄, written
f4 = k15·co·(co² − si²) + 2(k33 − k31)·co·si² − 2·k22·co²·si.
-/

open Real

namespace LongitudinalAndThicknessShearPiezoelectricCoefficients

/-- The derivative of the longitudinal coefficient d′₂₂ with respect to the cut angle x is cos x · [Bk·cos²x − 3·k22·sin x·cos x − (2·Bk − 3·k33)·sin²x]. -/
theorem longitudinal_coefficient_deriv_cut_angle (k15 k22 k31 k33 x Bk co si : ℝ) (eBk : Bk = k15 + k31) (eco : co = cos x)
    (esi : si = sin x) :
    deriv (fun x ↦ k22 * (cos x) ^ 3 + (k15 + k31) * (cos x) ^ 2 * sin x + k33 * (sin x) ^ 3) x = co * (Bk * co ^ 2 - 3 * k22 * si * co - (2 * Bk - 3 * k33) * si ^ 2) := by
  subst esi eco eBk
  have hder : HasDerivAt (fun x ↦ k22 * (cos x) ^ 3 + (k15 + k31) * (cos x) ^ 2 * sin x + k33 * (sin x) ^ 3) _ x :=
    ((((hasDerivAt_id' _).cos.fun_pow 3).const_mul k22).fun_add ((((hasDerivAt_id' _).cos.fun_pow 2).const_mul (k15 + k31)).fun_mul (hasDerivAt_id' _).sin)).fun_add (((hasDerivAt_id' _).sin.fun_pow 3).const_mul k33)
  rw [hder.deriv]
  ring

/-- The thickness-shear coefficient f4 = d′₂₄ factors as cos x · [k15·cos²x − 2·k22·sin x·cos x − (k15 − 2(k33 − k31))·sin²x]. -/
theorem thickness_shear_coefficient_factorization (k15 k22 k31 k33 x co si f4 : ℝ) (eco : co = cos x) (esi : si = sin x)
    (ef4 : f4 = k15 * co * (co ^ 2 - si ^ 2) + 2 * (k33 - k31) * co * si ^ 2 - 2 * k22 * co ^ 2 * si) :
    f4 = co * (k15 * co ^ 2 - 2 * k22 * si * co - (k15 - 2 * (k33 - k31)) * si ^ 2) := by
  subst ef4 esi eco
  ring

end LongitudinalAndThicknessShearPiezoelectricCoefficients
